import Mathlib

/-!
# Donor occupation and effective screening density in a compensated semiconductor

An n-type semiconductor contains donors, fewer acceptors, and no holes. Each donor is either ionized or neutral with one bound electron, and every acceptor is negatively charged. Free and bound electrons are in thermal equilibrium at temperature T, and the free electrons are nondegenerate.

The symbol u is μ/(k_B T), with μ the electron chemical potential measured from the conduction-band edge. The symbol z is the sum of exp(−ε_i/(k_B T)) over the bound states of a donor, with energies ε_i measured from the same edge. The fraction of ionized donors is then 1/(1 + z exp u).

The symbols x and c are the densities of free electrons and of acceptors, each divided by the donor density. By neutrality, x + c is the fraction of ionized donors. The effective screening density n*, defined by q₀² = e²n*/(ε k_B T) with inverse screening length q₀ and permittivity ε, is x + (x + c)(1 − x − c) in units of the donor density.
-/

open Real

namespace DonorOccupationAndEffectiveScreeningDensity

/-- The derivative of the ionized donor fraction with respect to μ/(k_B T), at fixed z, is minus the product of the ionized and neutral fractions. -/
theorem deriv_ionized_donor_fraction (u z : ℝ) (hz : 0 < z) :
    deriv (fun u ↦ 1 / (1 + z * exp u)) u = (-1) / (1 + z * exp u) * (1 - 1 / (1 + z * exp u)) := by
  have hder : HasDerivAt (fun u ↦ 1 / (1 + z * exp u)) _ u :=
    (hasDerivAt_const _ 1).fun_div (((hasDerivAt_id' _).exp.const_mul z).const_add 1) (by positivity)
  rw [hder.deriv]
  field_simp
  ring

/-- At fixed donor and acceptor densities, the derivative of the effective screening density with respect to the free-electron density is twice the fraction of neutral donors. -/
theorem deriv_effective_screening_density (x c : ℝ) (hx : 0 < x) (hc : 0 < c) :
    deriv (fun x ↦ x + (x + c) * (1 - x - c)) x = 2 * (1 - x - c) := by
  have hder : HasDerivAt (fun x ↦ x + (x + c) * (1 - x - c)) _ x :=
    (hasDerivAt_id' _).fun_add (((hasDerivAt_id' _).add_const c).fun_mul (((hasDerivAt_id' _).const_sub 1).sub_const c))
  rw [hder.deriv]
  ring

end DonorOccupationAndEffectiveScreeningDensity
